# Singlet excitation energies of the symmetric Hubbard dimer: their ratio falls from 2 at zero interaction towards 1 at strong repulsion

## Promoting one electron or two

Put two electrons with opposite spins on two equivalent sites joined by a hopping amplitude \(t>0\). Without interaction, both occupy the bonding orbital at energy \(-t\). Promoting one of them to the antibonding orbital at \(+t\) costs \(2t\), and promoting both costs \(4t\), so the double excitation costs exactly twice the single one. What happens to this factor of two when two electrons on the same site repel each other with energy \(U\)?

The singlet states are spanned by three configurations: both electrons on the left site, one electron on each site coupled to a singlet, and both on the right site. The doubly occupied configurations have energy \(U\), the middle one has energy 0. The normalised middle state is a sum of two spin arrangements with coefficient \(1/\sqrt2\) each. Both arrangements hop to a given doubly occupied state, so with suitable phases the coupling is \(-2t/\sqrt2=-\sqrt2\,t\). In this basis

\[
H=\begin{pmatrix}U&-\sqrt2\,t&0\\-\sqrt2\,t&0&-\sqrt2\,t\\0&-\sqrt2\,t&U\end{pmatrix}.
\]

## The ratio as a function of the repulsion

Let \(E_0<E_1<E_2\) be the eigenvalues of \(H\), and let \(\omega_1=E_1-E_0\) and \(\omega_2=E_2-E_0\) be the excitation energies. With \(R=\sqrt{U^2+16t^2}\),

\[
\frac{\omega_2}{\omega_1}=\frac{2R}{U+R}.
\]

For fixed \(t>0\) this ratio equals 2 at \(U=0\), decreases strictly as \(U\) increases, and tends to 1 as \(U\to\infty\). The formula and the strict decrease hold for all real \(U\), attractive values included. Every ratio \(r>1\) occurs at exactly one interaction,

\[
U=\frac{2t(2-r)}{\sqrt{r-1}}.
\]

Repulsive or vanishing interaction corresponds to \(1<r\le2\), attraction to \(r>2\).

Adiabatic approximations in linear-response time-dependent density functional theory generally miss double excitations; for this two-site, two-electron model the formula gives the exact ratio of the two singlet excitation energies, against which a treatment that includes the double excitation can be compared.

## Levels from the secular determinant

Expanding along the first row gives

\[
\begin{aligned}
\det(H-E)&=(U-E)\bigl[-E(U-E)-2t^2\bigr]-2t^2(U-E)\\
&=(U-E)\,(E^2-UE-4t^2).
\end{aligned}
\]

The quadratic factor has roots \((U\pm R)/2\), so the levels are

\[
\frac{U-R}{2},\qquad U,\qquad \frac{U+R}{2}.
\]

Since \(t>0\), we have \(R>|U|\). From \(-U<R\) it follows that \((U-R)/2<U\), and from \(U<R\) that \(U<(U+R)/2\). The levels are therefore listed in increasing order, and

\[
\omega_1=U-\frac{U-R}{2}=\frac{U+R}{2},\qquad
\omega_2=\frac{U+R}{2}-\frac{U-R}{2}=R.
\]

Dividing gives the ratio.

## Strict decrease with the interaction

Take \(U<V\) and write \(R_U\), \(R_V\) for the corresponding square roots. Both denominators \(U+R_U\) and \(V+R_V\) are positive, so the claim

\[
\frac{2R_V}{V+R_V}<\frac{2R_U}{U+R_U}
\]

becomes, after cross-multiplying and cancelling \(2R_UR_V\), the inequality \(U R_V<V R_U\). Its squares differ by

\[
V^2R_U^2-U^2R_V^2=16t^2(V^2-U^2).
\]

There are three cases.

- If \(0\le U<V\), the difference is positive and both sides of the inequality are non-negative, so the inequality follows.
- If \(U<0\le V\), the left side is negative and the right side is not.
- If \(U<V<0\), then \(U^2>V^2\). Comparing squares of the positive numbers \(-VR_U\) and \(-UR_V\) gives \(-VR_U<-UR_V\), which is the same inequality with the signs reversed.

## Reading the interaction off the ratio

A substitution removes the square root. For \(q>0\) set \(U=2t(1-q^2)/q\). Then

\[
U^2+16t^2=\frac{4t^2\bigl[(1-q^2)^2+4q^2\bigr]}{q^2}
=\left(\frac{2t(1+q^2)}{q}\right)^2,
\]

so \(R=2t(1+q^2)/q\) and \(U+R=4t/q\). The ratio becomes

\[
\frac{2R}{U+R}=\frac{4t(1+q^2)}{q}\cdot\frac{q}{4t}=1+q^2.
\]

At \(q=1\) this is the non-interacting case: \(U=0\) and the ratio is 2. For a prescribed \(r>1\), choosing \(q=\sqrt{r-1}\) gives the interaction stated above, and strict decrease shows that no other interaction produces the same ratio.

The limit now needs no expansion of the square root. The ratio always exceeds 1, because \(U<R\) implies \(U+R<2R\). Given any \(a>1\), let \(U_a\) be the interaction at which the ratio equals \(a\). For every \(U>U_a\) the ratio lies strictly between 1 and \(a\). Since \(a\) can be taken as close to 1 as we like, the limit is 1.

Physically, at strong repulsion the ground state has nearly one electron on each site, while both excited singlets are mainly combinations of the doubly occupied configurations. Each then costs about \(U\), which is why the ratio approaches 1.

## A dimer with U = 3t

Take \(t=1\) and \(U=3\). Then \(R=\sqrt{9+16}=5\), and the levels are \(-1\), \(3\) and \(4\), with normalised eigenvectors

\[
\frac{1}{\sqrt{10}}\begin{pmatrix}1\\2\sqrt2\\1\end{pmatrix},\qquad
\frac{1}{\sqrt2}\begin{pmatrix}1\\0\\-1\end{pmatrix},\qquad
\frac{1}{\sqrt5}\begin{pmatrix}\sqrt2\\-1\\\sqrt2\end{pmatrix}.
\]

The excitation energies are 4 and 5, so the ratio is \(5/4\). Conversely, \(r=5/4\) gives \(U=2\cdot\tfrac34/\tfrac12=3\).

## Levels and ratio as Lean objects

The matrix \(H\) is `dimer t U`, with real entries and the basis order used above. The proposition `IsLevel t U E` says that some nonzero real vector `v` satisfies \(Hv=Ev\). Real vectors suffice because \(H\) is real and symmetric. The function `splitting t U` is \(R\), and `excitationRatio t U` is the closed form \(2R/(U+R)\).

The closed form is tied to the spectrum by `excitation_ratio`. It takes any three levels with `E0 < E1` and `E1 < E2`, and concludes that `(E2 - E0) / (E1 - E0)` equals `excitationRatio t U`. Such a triple exists for every \(t>0\), by `isLevel_iff` and `level_order`. The remaining theorems concern the closed form as a function of \(U\):

- `excitationRatio_strictAnti` states strict decrease over all real \(U\).
- `excitationRatio_zero` gives the value 2 at \(U=0\).
- `excitationRatio_eq_iff` identifies the one interaction that belongs to a ratio \(r>1\).
- `excitationRatio_tendsto` states the limit 1 as \(U\to\infty\).

The hypothesis `0 < t` stands for sites that are coupled, with the usual sign of the hopping. The levels depend only on \(t^2\), so what matters physically is \(t\ne0\): at \(t=0\) at least two levels coincide, and there is no strictly increasing triple.

The starting point is the 3×3 matrix; its derivation from the Hubbard Hamiltonian was only sketched above. The triplet states are left out, so \(\omega_1\) is the lowest singlet excitation and not necessarily the lowest excitation of the dimer. Unequal site energies and transition intensities do not enter.

## The complete file

```lean
import Mathlib

open Matrix Filter Topology

namespace HubbardDimerDoubleExcitation

noncomputable section

/-- The singlet Hamiltonian of the symmetric Hubbard dimer with hopping `t` and on-site
repulsion `U`; the middle basis state has one electron on each site. -/
def dimer (t U : ℝ) : Matrix (Fin 3) (Fin 3) ℝ :=
  !![U, -(√2 * t), 0; -(√2 * t), 0, -(√2 * t); 0, -(√2 * t), U]

/-- `E` is an energy level of the dimer: the stationary Schrödinger equation `H v = E v` has a
nonzero solution. -/
def IsLevel (t U E : ℝ) : Prop :=
  ∃ v : Fin 3 → ℝ, v ≠ 0 ∧ dimer t U *ᵥ v = E • v

/-- The energy `R = √(U² + 16 t²)`. -/
def splitting (t U : ℝ) : ℝ := √(U ^ 2 + 16 * t ^ 2)

/-- The closed form `2R / (U + R)`, meant for `t ≠ 0`, where the denominator is positive. -/
def excitationRatio (t U : ℝ) : ℝ := 2 * splitting t U / (U + splitting t U)

/-- The secular determinant of the dimer factorises into three linear factors. -/
theorem secular_det (t U E : ℝ) :
    (dimer t U - E • (1 : Matrix (Fin 3) (Fin 3) ℝ)).det =
      (U - E) * (E - (U - splitting t U) / 2) * (E - (U + splitting t U) / 2) := by
  have h2 : √(2 : ℝ) ^ 2 = 2 := Real.sq_sqrt (by norm_num)
  have hR : splitting t U ^ 2 = U ^ 2 + 16 * t ^ 2 := Real.sq_sqrt (by positivity)
  have hM : dimer t U - E • (1 : Matrix (Fin 3) (Fin 3) ℝ) =
      !![U - E, -(√2 * t), 0; -(√2 * t), -E, -(√2 * t); 0, -(√2 * t), U - E] := by
    ext i j
    fin_cases i <;> fin_cases j <;> simp [dimer]
  rw [hM, Matrix.det_fin_three]
  change (U - E) * (-E) * (U - E) - (U - E) * (-(√2 * t)) * (-(√2 * t))
    - (-(√2 * t)) * (-(√2 * t)) * (U - E) + (-(√2 * t)) * (-(√2 * t)) * 0
    + 0 * (-(√2 * t)) * (-(√2 * t)) - 0 * (-E) * 0 = _
  linear_combination (-2 * t ^ 2 * (U - E)) * h2 + ((U - E) / 4) * hR

/-- The energy levels of the dimer are exactly `(U - R)/2`, `U` and `(U + R)/2`. -/
theorem isLevel_iff (t U E : ℝ) :
    IsLevel t U E ↔
      E = (U - splitting t U) / 2 ∨ E = U ∨ E = (U + splitting t U) / 2 := by
  have key : IsLevel t U E ↔
      (dimer t U - E • (1 : Matrix (Fin 3) (Fin 3) ℝ)).det = 0 := by
    rw [← Matrix.exists_mulVec_eq_zero_iff]
    unfold IsLevel
    simp only [Matrix.sub_mulVec, Matrix.smul_mulVec, Matrix.one_mulVec, sub_eq_zero]
  rw [key, secular_det]
  simp only [mul_eq_zero, sub_eq_zero]
  constructor
  · rintro ((h | h) | h)
    · exact Or.inr (Or.inl h.symm)
    · exact Or.inl h
    · exact Or.inr (Or.inr h)
  · rintro (h | h | h)
    · exact Or.inl (Or.inr h)
    · exact Or.inl (Or.inl h.symm)
    · exact Or.inr h

/-- For hopping `t > 0` the three levels are distinct, in the order
`(U - R)/2 < U < (U + R)/2`. -/
theorem level_order {t : ℝ} (ht : 0 < t) (U : ℝ) :
    (U - splitting t U) / 2 < U ∧ U < (U + splitting t U) / 2 := by
  have h1 : U < splitting t U := Real.lt_sqrt_of_sq_lt (by nlinarith [pow_pos ht 2])
  have h2 : -U < splitting t U := Real.lt_sqrt_of_sq_lt (by nlinarith [pow_pos ht 2])
  constructor <;> linarith

/-- For `t > 0` and levels `E0 < E1 < E2` of the dimer, the second excitation energy divided by
the first is `2R / (U + R)`. -/
theorem excitation_ratio {t U E0 E1 E2 : ℝ} (ht : 0 < t)
    (h0 : IsLevel t U E0) (h1 : IsLevel t U E1) (h2 : IsLevel t U E2)
    (h01 : E0 < E1) (h12 : E1 < E2) :
    (E2 - E0) / (E1 - E0) = excitationRatio t U := by
  obtain ⟨ha, hb⟩ := level_order ht U
  rw [isLevel_iff] at h0 h1 h2
  -- three increasing levels exhaust the spectrum
  have h : E0 = (U - splitting t U) / 2 ∧ E1 = U ∧ E2 = (U + splitting t U) / 2 := by
    rcases h0 with h0 | h0 | h0 <;> rcases h1 with h1 | h1 | h1 <;>
      rcases h2 with h2 | h2 | h2 <;> refine ⟨?_, ?_, ?_⟩ <;> linarith
  have hpos : 0 < U + splitting t U := by linarith
  have e1 : E2 - E0 = splitting t U := by linarith [h.1, h.2.2]
  have e2 : E1 - E0 = (U + splitting t U) / 2 := by linarith [h.1, h.2.1]
  unfold excitationRatio
  rw [e1, e2, div_eq_div_iff (half_pos hpos).ne' hpos.ne']
  ring

/-- For `t > 0` the ratio of the two excitation energies decreases strictly as the interaction
`U` increases. -/
theorem excitationRatio_strictAnti {t : ℝ} (ht : 0 < t) : StrictAnti (excitationRatio t) := by
  intro U V hUV
  have hU : 0 < U + splitting t U := by linarith [(level_order ht U).1]
  have hV : 0 < V + splitting t V := by linarith [(level_order ht V).1]
  have pU : 0 < splitting t U := Real.sqrt_pos.2 (by positivity)
  have pV : 0 < splitting t V := Real.sqrt_pos.2 (by positivity)
  have sU : splitting t U ^ 2 = U ^ 2 + 16 * t ^ 2 := Real.sq_sqrt (by positivity)
  have sV : splitting t V ^ 2 = V ^ 2 + 16 * t ^ 2 := Real.sq_sqrt (by positivity)
  have ht2 : 0 < 16 * t ^ 2 := by positivity
  -- the claim is that U / R increases with U; compare squares according to sign
  have key : U * splitting t V < V * splitting t U := by
    rcases le_or_gt 0 U with h | h
    · have hd : 0 < V ^ 2 - U ^ 2 := by nlinarith
      refine lt_of_pow_lt_pow_left₀ 2 (mul_nonneg (by linarith) pU.le) ?_
      rw [mul_pow, mul_pow, sU, sV]
      nlinarith [mul_pos ht2 hd]
    · rcases le_or_gt 0 V with h' | h'
      · exact lt_of_lt_of_le (mul_neg_of_neg_of_pos h pV) (mul_nonneg h' pU.le)
      · have hd : 0 < U ^ 2 - V ^ 2 := by nlinarith
        have hn : -V * splitting t U < -U * splitting t V := by
          refine lt_of_pow_lt_pow_left₀ 2 (mul_nonneg (by linarith) pV.le) ?_
          rw [mul_pow, mul_pow, sU, sV]
          nlinarith [mul_pos ht2 hd]
        linarith
  unfold excitationRatio
  rw [div_lt_div_iff₀ hV hU]
  linarith

/-- For `t, q > 0` the interaction `U = 2t(1 - q²)/q` gives the excitation ratio `1 + q²`. -/
theorem excitationRatio_param {t q : ℝ} (ht : 0 < t) (hq : 0 < q) :
    excitationRatio t (2 * t * (1 - q ^ 2) / q) = 1 + q ^ 2 := by
  -- this choice of U makes the expression under the square root a perfect square
  have hR : splitting t (2 * t * (1 - q ^ 2) / q) = 2 * t * (1 + q ^ 2) / q := by
    have hs : (2 * t * (1 - q ^ 2) / q) ^ 2 + 16 * t ^ 2 = (2 * t * (1 + q ^ 2) / q) ^ 2 := by
      field_simp
      ring
    unfold splitting
    rw [hs]
    exact Real.sqrt_sq (by positivity)
  have hsum : 2 * t * (1 - q ^ 2) / q + 2 * t * (1 + q ^ 2) / q = 4 * t / q := by ring
  unfold excitationRatio
  rw [hR, hsum, div_eq_iff (by positivity)]
  ring

/-- Without interaction, and for `t > 0`, the second excitation costs exactly twice the first. -/
theorem excitationRatio_zero {t : ℝ} (ht : 0 < t) : excitationRatio t 0 = 2 := by
  have h := excitationRatio_param ht (one_pos : (0 : ℝ) < 1)
  norm_num at h
  exact h

/-- For `t > 0`, an excitation ratio `r > 1` occurs at exactly one interaction strength,
`U = 2t(2 - r)/√(r - 1)`. -/
theorem excitationRatio_eq_iff {t U r : ℝ} (ht : 0 < t) (hr : 1 < r) :
    excitationRatio t U = r ↔ U = 2 * t * (2 - r) / √(r - 1) := by
  have key := excitationRatio_param ht (Real.sqrt_pos.2 (sub_pos.2 hr))
  rw [Real.sq_sqrt (sub_pos.2 hr).le, show 1 - (r - 1) = 2 - r by ring,
    show 1 + (r - 1) = r by ring] at key
  constructor
  · intro h
    exact (excitationRatio_strictAnti ht).injective (h.trans key.symm)
  · intro h
    rw [h]
    exact key

/-- For `t > 0` the ratio of the two excitation energies tends to `1` as `U` grows without
bound. -/
theorem excitationRatio_tendsto {t : ℝ} (ht : 0 < t) :
    Tendsto (excitationRatio t) atTop (𝓝 1) := by
  refine tendsto_order.2 ⟨fun a ha => Eventually.of_forall fun U => ?_, fun a ha => ?_⟩
  · -- the ratio always exceeds 1
    obtain ⟨h1, h2⟩ := level_order ht U
    refine ha.trans ?_
    unfold excitationRatio
    rw [lt_div_iff₀ (by linarith)]
    linarith
  · -- any a > 1 is attained, and the ratio stays below a from there on
    filter_upwards [eventually_gt_atTop (2 * t * (2 - a) / √(a - 1))] with U hU
    have h := excitationRatio_strictAnti ht hU
    rwa [(excitationRatio_eq_iff ht ha).2 rfl] at h

end

end HubbardDimerDoubleExcitation
```

```lean
#print axioms HubbardDimerDoubleExcitation.excitation_ratio
-- 'HubbardDimerDoubleExcitation.excitation_ratio' depends on axioms: [propext, Classical.choice, Quot.sound]
#print axioms HubbardDimerDoubleExcitation.excitationRatio_zero
-- 'HubbardDimerDoubleExcitation.excitationRatio_zero' depends on axioms: [propext, Classical.choice, Quot.sound]
#print axioms HubbardDimerDoubleExcitation.excitationRatio_tendsto
-- 'HubbardDimerDoubleExcitation.excitationRatio_tendsto' depends on axioms: [propext, Classical.choice, Quot.sound]
```

## From the determinant to the limit in the code

**Spectrum.** In `secular_det`, the step `hM` writes out \(H-E\) entry by entry, and `Matrix.det_fin_three` expands the determinant. The final `linear_combination` uses only \((\sqrt2)^2=2\) and \(R^2=U^2+16t^2\) to reach the factorised form. The theorem `isLevel_iff` then uses the fact that a square matrix sends some nonzero vector to zero exactly when its determinant vanishes. Setting each linear factor to zero gives the three levels.

**Order and ratio.** `level_order` proves \(U<R\) and \(-U<R\) by comparing squares, and `linarith` turns these into the two level inequalities. In `excitation_ratio`, each of `E0`, `E1` and `E2` could at first be any of the three levels, which makes 27 combinations. The assumed order contradicts all but one of them, and `linarith` handles every case. The differences `e1` and `e2` are \(\omega_2=R\) and \(\omega_1=(U+R)/2\), and their quotient is the closed form.

**Strict decrease.** The inequality `key` in `excitationRatio_strictAnti` is \(UR_V<VR_U\), and its case split is the one made by hand. In the two cases where \(U\) and \(V\) lie on the same side of zero, `lt_of_pow_lt_pow_left₀` passes from squares back to the numbers themselves. Then `div_lt_div_iff₀` cross-multiplies the ratios, using the positive denominators `hU` and `hV`.

**Inversion.** `excitationRatio_param` carries out the substitution in \(q\): `hs` is the perfect-square identity, `hR` extracts the root, and `hsum` is \(U+R=4t/q\). Setting \(q=1\) proves `excitationRatio_zero`. In `excitationRatio_eq_iff`, setting \(q=\sqrt{r-1}\) shows that the stated interaction gives the ratio \(r\), while the injectivity of a strictly decreasing function gives uniqueness.

**Limit.** `tendsto_order` splits convergence to 1 into two requirements. Every number below 1 must eventually lie below the ratio, which holds for all \(U\) because the ratio exceeds 1. Every \(a>1\) must eventually lie above it, which holds as soon as \(U\) passes the interaction \(U_a\) supplied by `excitationRatio_eq_iff`.
